import Mathlib

/-!
# Dopant segregation in the two-state exchange model of layer growth

A crystal grows by complete monolayers, each landing instantaneously. Between landings a dilute dopant exchanges between the surface and the first buried layer, with first-order rate constants p (buried to surface) and q (surface to buried), both positive unless set to zero. There is no supply or desorption, and the next landing freezes whatever is buried. The fraction n of mobile dopant at the surface obeys dn/dtau = p(1−n) − qn, where tau is the time since the last landing. A landing covers the dopant, so the correct start is n = 0, with solution fs = p/(p+q)·(1−exp(−(p+q)·tau)). The wrong start n = 1 puts the dopant at the surface and gives gs = (p+q·exp(−(p+q)·tau))/(p+q). When tau equals the monolayer time (layer spacing divided by growth rate), fs is the fraction retained at the surface per cycle.
-/

open Real

namespace DopantSegregationInTheTwoState

/-- The surface fraction gs for the wrong start satisfies the exchange rate equation: its derivative with respect to tau is p(1−gs) − q·gs. -/
theorem wrong_start_fraction_solves_rate_equation (p q tau gs : ℝ) (hp : 0 < p) (hq : 0 < q) (htau : 0 < tau)
    (egs : gs = (p + q * exp ((-(p + q)) * tau)) / (p + q)) :
    deriv (fun tau ↦ (p + q * exp ((-(p + q)) * tau)) / (p + q)) tau = p * (1 - gs) - q * gs := by
  subst egs
  have hder : HasDerivAt (fun tau ↦ (p + q * exp ((-(p + q)) * tau)) / (p + q)) _ tau :=
    ((((hasDerivAt_id' _).const_mul (-(p + q))).exp.const_mul q).const_add p).div_const (p + q)
  rw [hder.deriv]
  field_simp
  ring

/-- The derivative of the wrong-start surface fraction with respect to tau is −q·exp(−(p+q)·tau). -/
theorem wrong_start_fraction_time_derivative (p q tau : ℝ) (hp : 0 < p) (hq : 0 < q) (htau : 0 < tau) :
    deriv (fun tau ↦ (p + q * exp ((-(p + q)) * tau)) / (p + q)) tau = (-q) * exp ((-(p + q)) * tau) := by
  have hder : HasDerivAt (fun tau ↦ (p + q * exp ((-(p + q)) * tau)) / (p + q)) _ tau :=
    ((((hasDerivAt_id' _).const_mul (-(p + q))).exp.const_mul q).const_add p).div_const (p + q)
  rw [hder.deriv]
  field_simp

/-- With the upward rate constant p set to zero, the wrong-start surface fraction equals exp(−q·tau). -/
theorem wrong_start_fraction_without_upward_exchange (q tau : ℝ) (hq : 0 < q) (htau : 0 < tau) (hne : 0 + q ≠ 0) :
    (0 + q * exp ((-(0 + q)) * tau)) / (0 + q) = exp ((-q) * tau) := by
  field_simp
  ring

/-- The surface fraction fs for dopant that starts in the buried layer satisfies the exchange rate equation: its derivative with respect to tau is p(1−fs) − q·fs. -/
theorem buried_start_fraction_solves_rate_equation (p q tau fs : ℝ) (hp : 0 < p) (hq : 0 < q) (htau : 0 < tau)
    (efs : fs = p / (p + q) * (1 - exp ((-(p + q)) * tau))) :
    deriv (fun tau ↦ p / (p + q) * (1 - exp ((-(p + q)) * tau))) tau = p * (1 - fs) - q * fs := by
  subst efs
  have hder : HasDerivAt (fun tau ↦ p / (p + q) * (1 - exp ((-(p + q)) * tau))) _ tau :=
    (((hasDerivAt_id' _).const_mul (-(p + q))).exp.const_sub 1).const_mul (p / (p + q))
  rw [hder.deriv]
  field_simp
  ring

/-- The expression for the surface fraction with the correct, buried start is zero at tau = 0. -/
theorem buried_start_fraction_vanishes_at_time_zero (p q : ℝ) (hp : 0 < p) (hq : 0 < q) :
    p / (p + q) * (1 - exp ((-(p + q)) * 0)) = 0 := by
  norm_num

/-- For dopant that starts in the buried layer, the derivative of the surface fraction with respect to tau is p·exp(−(p+q)·tau). -/
theorem buried_start_fraction_time_derivative (p q tau : ℝ) (hp : 0 < p) (hq : 0 < q) (htau : 0 < tau) :
    deriv (fun tau ↦ p / (p + q) * (1 - exp ((-(p + q)) * tau))) tau = p * exp ((-(p + q)) * tau) := by
  have hder : HasDerivAt (fun tau ↦ p / (p + q) * (1 - exp ((-(p + q)) * tau))) _ tau :=
    (((hasDerivAt_id' _).const_mul (-(p + q))).exp.const_sub 1).const_mul (p / (p + q))
  rw [hder.deriv]
  field_simp

/-- The buried fraction 1−fs is the sum of the equilibrium share q/(p+q) and the kinetically trapped excess p/(p+q)·exp(−(p+q)·tau). -/
theorem buried_fraction_eq_equilibrium_share_plus_trapped_excess (p q tau fs : ℝ) (hp : 0 < p) (hq : 0 < q) (htau : 0 < tau)
    (efs : fs = p / (p + q) * (1 - exp ((-(p + q)) * tau))) :
    1 - fs = q / (p + q) + p / (p + q) * exp ((-(p + q)) * tau) := by
  subst efs
  field_simp
  ring

/-- The wrong-start surface fraction gs exceeds the correct surface fraction fs by exactly exp(−(p+q)·tau). -/
theorem wrong_start_error_decays_exponentially (p q tau fs gs : ℝ) (hp : 0 < p) (hq : 0 < q) (htau : 0 < tau)
    (efs : fs = p / (p + q) * (1 - exp ((-(p + q)) * tau)))
    (egs : gs = (p + q * exp ((-(p + q)) * tau)) / (p + q)) :
    gs - fs = exp ((-(p + q)) * tau) := by
  subst egs efs
  field_simp
  ring

end DopantSegregationInTheTwoState
